import Mathlib

/-!
# Extinction of a branching chain: factoring the fixed-point equations

In a branching chain reaction, a carrier either branches into m carriers of its own kind or is lost. Both events have constant first-order rates, and carriers act independently of each other. The case m = 3 describes H atoms in the hydrogen–oxygen reaction, where H + O₂ → OH + O is followed by the reactions of O and OH with H₂, so that one H becomes three.

The symbol p is the probability that a carrier branches before it is lost, and 1 − p is the probability that it is lost first. The symbol x is the unknown in the fixed-point equation x = (1 − p) + p·xᵐ, which the probability that a chain started by one carrier dies out satisfies. With all terms on one side, the equation reads p·xᵐ − x + 1 − p = 0.
-/

open Real

namespace ExtinctionOfABranchingChainFactoring

/-- For carriers that branch into two, the polynomial of the extinction equation is the product of x − 1 and the linear factor p·x − (1 − p). -/
theorem double_branching_extinction_polynomial_factors (p x : ℝ) (hp : 0 < p) (hx : 0 < x) :
    p * x ^ 2 - x + 1 - p = (x - 1) * (p * x - (1 - p)) := by
  ring

/-- For carriers that branch into three, the polynomial of the extinction equation is the product of x − 1 and the quadratic factor p·x² + p·x − (1 − p). -/
theorem triple_branching_extinction_polynomial_factors (p x : ℝ) (hp : 0 < p) (hx : 0 < x) :
    p * x ^ 3 - x + 1 - p = (x - 1) * (p * x ^ 2 + p * x - (1 - p)) := by
  ring

end ExtinctionOfABranchingChainFactoring
